import Mathlib

/-!
# Quadratic Stark shift of a one-electron atom from two so(2,1) ladders

A non-relativistic, spinless electron bound to a fixed point nucleus of charge Z feels a uniform field F (atomic units). Parabolic states have mu = |m|, taken positive, n = n₁+n₂+mu+1 and d = n₁−n₂. The energy is −Z²/(2ν²), with F² coefficient Cquad. In scaled parabolic coordinates x, y, the quantity ν = n + nuone·λ + nutwo·λ² + … is the sum of the eigenvalues of two so(2,1) ladders perturbed by λx² and −λy², where λ = Fν³/(4Z³). Series are formal.

Rung jj has unperturbed eigenvalue q = jj+(mu+1)/2; the two ladders have q = (n±d)/2. The perturbed x eigenvalue is q + bone·λ + btwo·λ² + …; Sone and Stwo are the contributions to btwo from rungs one and two steps away. With g(s) = s²−mu²/4, the symbols gp1, gm1, gp3, gm3 denote g(q+1/2), g(q−1/2), g(q+3/2), g(q−3/2); t stands for q±1.
-/

open Real

namespace QuadraticStarkShiftOfAOne

/-- At q = jj + (mu + 1)/2, the value g(q + 1/2) equals (jj + 1)(jj + mu + 1), the squared coefficient for raising rung jj. -/
theorem squared_ladder_coefficient_factors (mu jj : ℝ) (hmu : 0 < mu) :
    (jj + (mu + 1) / 2 + 1 / 2) ^ 2 - mu ^ 2 / 4 = (jj + 1) * (jj + mu + 1) := by
  ring

/-- The expression 4q² + g(q + 1/2) + g(q − 1/2) for the diagonal matrix element of x² equals the first-order coefficient bone = 6q² + (1 − mu²)/2. -/
theorem first_order_ladder_coefficient (mu q bone gm1 gp1 : ℝ) (hmu : 0 < mu) (hq : 0 < q)
    (ebone : bone = 6 * q ^ 2 + (1 - mu ^ 2) / 2) (egm1 : gm1 = (q - 1 / 2) ^ 2 - mu ^ 2 / 4)
    (egp1 : gp1 = (q + 1 / 2) ^ 2 - mu ^ 2 / 4) :
    4 * q ^ 2 + gp1 + gm1 = bone := by
  subst egp1 egm1 ebone
  ring

/-- The second-order contribution of the neighbouring rungs, −16[(q + 1/2)² g(q + 1/2) − (q − 1/2)² g(q − 1/2)], equals −64q³ − 16q + 8mu²·q. -/
theorem one_step_contribution_closed_form (mu q gm1 gp1 Sone : ℝ) (hmu : 0 < mu) (hq : 0 < q)
    (egm1 : gm1 = (q - 1 / 2) ^ 2 - mu ^ 2 / 4) (egp1 : gp1 = (q + 1 / 2) ^ 2 - mu ^ 2 / 4)
    (eSone : Sone = (-16) * ((q + 1 / 2) ^ 2 * gp1 - (q - 1 / 2) ^ 2 * gm1)) :
    Sone = (-64) * q ^ 3 - 16 * q + 8 * mu ^ 2 * q := by
  subst eSone egp1 egm1
  ring

/-- The product g(t − 1/2) g(t + 1/2) equals t⁴ − (1 + mu²)t²/2 + (1 − mu²)²/16. -/
theorem product_of_adjacent_squared_ladder_coefficients (mu t : ℝ) (hmu : 0 < mu) (ht : 0 < t) :
    ((t - 1 / 2) ^ 2 - mu ^ 2 / 4) * ((t + 1 / 2) ^ 2 - mu ^ 2 / 4) = t ^ 4 - (1 + mu ^ 2) * t ^ 2 / 2 + (1 - mu ^ 2) ^ 2 / 16 := by
  ring

/-- The second-order contribution of the rungs two steps away, −[g(q + 1/2) g(q + 3/2) − g(q − 1/2) g(q − 3/2)]/2, equals −4q³ − 3q + mu²·q. -/
theorem two_step_contribution_closed_form (mu q gm1 gm3 gp1 gp3 Stwo : ℝ) (hmu : 0 < mu) (hq : 0 < q)
    (egm1 : gm1 = (q - 1 / 2) ^ 2 - mu ^ 2 / 4) (egm3 : gm3 = (q - 3 / 2) ^ 2 - mu ^ 2 / 4)
    (egp1 : gp1 = (q + 1 / 2) ^ 2 - mu ^ 2 / 4) (egp3 : gp3 = (q + 3 / 2) ^ 2 - mu ^ 2 / 4)
    (eStwo : Stwo = (-(gp1 * gp3 - gm1 * gm3)) / 2) :
    Stwo = (-4) * q ^ 3 - 3 * q + mu ^ 2 * q := by
  subst eStwo egp3 egp1 egm3 egm1
  ring

/-- The one-step and two-step contributions add up to the second-order coefficient btwo = −q(68q² − 9mu² + 19). -/
theorem second_order_ladder_coefficient (mu q gm1 gp1 Sone gm3 gp3 Stwo btwo : ℝ) (hmu : 0 < mu) (hq : 0 < q)
    (egm1 : gm1 = (q - 1 / 2) ^ 2 - mu ^ 2 / 4) (egp1 : gp1 = (q + 1 / 2) ^ 2 - mu ^ 2 / 4)
    (eSone : Sone = (-16) * ((q + 1 / 2) ^ 2 * gp1 - (q - 1 / 2) ^ 2 * gm1))
    (egm3 : gm3 = (q - 3 / 2) ^ 2 - mu ^ 2 / 4) (egp3 : gp3 = (q + 3 / 2) ^ 2 - mu ^ 2 / 4)
    (eStwo : Stwo = (-(gp1 * gp3 - gm1 * gm3)) / 2)
    (ebtwo : btwo = (-q) * (68 * q ^ 2 - 9 * mu ^ 2 + 19)) :
    Sone + Stwo = btwo := by
  subst ebtwo eStwo egp3 egm3 eSone egp1 egm1
  ring

/-- The first-order ladder coefficient at q = (n + d)/2 minus that at q = (n − d)/2 gives nuone = 6nd. -/
theorem first_order_coefficient_of_both_ladders (mu n d nuone : ℝ) (hmu : 0 < mu) (hn : 0 < n)
    (enuone : nuone = 6 * ((n + d) / 2) ^ 2 + (1 - mu ^ 2) / 2 - (6 * ((n - d) / 2) ^ 2 + (1 - mu ^ 2) / 2)) :
    nuone = 6 * n * d := by
  subst enuone
  ring

/-- The second-order ladder coefficients at q = (n + d)/2 and q = (n − d)/2 add up to nutwo = −n(17n² + 51d² − 9mu² + 19). -/
theorem second_order_coefficient_of_both_ladders (mu n d nutwo : ℝ) (hmu : 0 < mu) (hn : 0 < n)
    (enutwo : nutwo = (-((n + d) / 2)) * (68 * ((n + d) / 2) ^ 2 - 9 * mu ^ 2 + 19) + (-((n - d) / 2)) * (68 * ((n - d) / 2) ^ 2 - 9 * mu ^ 2 + 19)) :
    nutwo = (-n) * (17 * n ^ 2 + 51 * d ^ 2 - 9 * mu ^ 2 + 19) := by
  subst enutwo
  ring

/-- With nuone and nutwo formed from the two ladders, the expression [n³·nutwo + (3/2)n²·nuone²]/(16Z⁴) for the F² coefficient of the energy equals Cquad = −n⁴(17n² − 3d² − 9mu² + 19)/(16Z⁴). -/
theorem quadratic_stark_coefficient_closed_form (mu Z n d Cquad nuone nutwo : ℝ) (hmu : 0 < mu) (hZ : 0 < Z) (hn : 0 < n)
    (eCquad : Cquad = (-n ^ 4) * (17 * n ^ 2 - 3 * d ^ 2 - 9 * mu ^ 2 + 19) / (16 * Z ^ 4))
    (enuone : nuone = 6 * ((n + d) / 2) ^ 2 + (1 - mu ^ 2) / 2 - (6 * ((n - d) / 2) ^ 2 + (1 - mu ^ 2) / 2))
    (enutwo : nutwo = (-((n + d) / 2)) * (68 * ((n + d) / 2) ^ 2 - 9 * mu ^ 2 + 19) + (-((n - d) / 2)) * (68 * ((n - d) / 2) ^ 2 - 9 * mu ^ 2 + 19)) :
    (n ^ 3 * nutwo + 3 * n ^ 2 * nuone ^ 2 / 2) / (16 * Z ^ 4) = Cquad := by
  subst enutwo enuone eCquad
  ring

/-- The polarisability formula, −2 times the closed form of the F² coefficient of the energy, takes the value 9/(2Z⁴) at the 1s quantum numbers n = 1, d = m = 0. -/
theorem polarisability_formula_at_ground_state (Z : ℝ) (hZ : 0 < Z) :
    (-2) * ((-1 ^ 4) * (17 * 1 ^ 2 - 3 * 0 ^ 2 - 9 * 0 ^ 2 + 19) / (16 * Z ^ 4)) = 9 / (2 * Z ^ 4) := by
  ring

/-- At d = 0 and |m| = n − 1, the bracket 17n² − 3d² − 9m² + 19 of the quadratic shift equals 8n² + 18n + 10. -/
theorem stark_bracket_at_maximal_angular_momentum (n : ℝ) (hn : 0 < n) :
    17 * n ^ 2 - 9 * (n - 1) ^ 2 + 19 = 8 * n ^ 2 + 18 * n + 10 := by
  ring

/-- For states with n₁ = n₂ = 0, the coordinate-space expression for the F² coefficient of the energy is −[n/(2Z)] [⟨r³⟩ + n(n + 1)⟨r²⟩/Z] ⟨cos²θ⟩, with r the radius and θ the polar angle. With the averages ⟨rᵖ⟩ = [n/(2Z)]ᵖ (2n + p)!/(2n)! and ⟨cos²θ⟩ = 1/(2n + 1) inserted, it equals −n⁴(n + 1)(4n + 5)/(8Z⁴). -/
theorem coordinate_space_coefficient_for_circular_states (Z n : ℝ) (hZ : 0 < Z) (hn : 0 < n) :
    (-(n / (2 * Z))) * ((n / (2 * Z)) ^ 3 * (2 * n + 1) * (2 * n + 2) * (2 * n + 3) + n * (n + 1) * (n / (2 * Z)) ^ 2 * (2 * n + 1) * (2 * n + 2) / Z) / (2 * n + 1) = (-n ^ 4) * (n + 1) * (4 * n + 5) / (8 * Z ^ 4) := by
  field_simp
  ring

end QuadraticStarkShiftOfAOne
